import Mathlib

/-!
# Sensitivity of the film thickness bow to wafer displacement coefficients

A thin, elastic circular wafer, isotropic in its plane and stress-free when bare, is held flat without friction. It carries a film with uniform equibiaxial stress and thickness t₀(1 + βρ²), where t₀ is the centre thickness and ρ is the radial position divided by the wafer radius. From the bare to the coated state, points of the wafer move radially outward by u = aa·ρ + bb·ρ³. Here aa and bb are the linear and cubic displacement coefficients, both lengths, and n is the wafer's in-plane Poisson ratio. Force balance with a free edge gives the thickness coefficient β = 4·bb / ((1 + n)·(aa − (1 − n)/(1 + n)·bb)). The values of n, aa and bb are taken as positive, and the denominator of β as nonzero.
-/

open Real

namespace SensitivityOfTheFilmThicknessBow

/-- The derivative of the thickness coefficient β with respect to the linear displacement coefficient aa, at fixed bb and n, is −4·bb / ((1 + n)·(aa − (1 − n)/(1 + n)·bb)²). -/
theorem deriv_thickness_coefficient_wrt_linear_displacement_coefficient (n aa bb : ℝ) (hn : 0 < n) (haa : 0 < aa) (hbb : 0 < bb)
    (hne : (1 + n) * (aa - (1 - n) / (1 + n) * bb) ≠ 0)
    (hne1 : (1 + n) * (aa - (1 - n) / (1 + n) * bb) ^ 2 ≠ 0) :
    deriv (fun aa ↦ 4 * bb / ((1 + n) * (aa - (1 - n) / (1 + n) * bb))) aa = (-4) * bb / ((1 + n) * (aa - (1 - n) / (1 + n) * bb) ^ 2) := by
  have hder : HasDerivAt (fun aa ↦ 4 * bb / ((1 + n) * (aa - (1 - n) / (1 + n) * bb))) _ aa :=
    (hasDerivAt_const _ (4 * bb)).fun_div (((hasDerivAt_id' _).sub_const ((1 - n) / (1 + n) * bb)).const_mul (1 + n)) hne
  rw [hder.deriv]
  field_simp
  ring

/-- The derivative of the thickness coefficient β with respect to the cubic displacement coefficient bb, at fixed aa and n, is 4·aa / ((1 + n)·(aa − (1 − n)/(1 + n)·bb)²). -/
theorem deriv_thickness_coefficient_wrt_cubic_displacement_coefficient (n aa bb : ℝ) (hn : 0 < n) (haa : 0 < aa) (hbb : 0 < bb)
    (hne : (1 + n) * (aa - (1 - n) / (1 + n) * bb) ≠ 0)
    (hne1 : (1 + n) * (aa - (1 - n) / (1 + n) * bb) ^ 2 ≠ 0) :
    deriv (fun bb ↦ 4 * bb / ((1 + n) * (aa - (1 - n) / (1 + n) * bb))) bb = 4 * aa / ((1 + n) * (aa - (1 - n) / (1 + n) * bb) ^ 2) := by
  have hder : HasDerivAt (fun bb ↦ 4 * bb / ((1 + n) * (aa - (1 - n) / (1 + n) * bb))) _ bb :=
    ((hasDerivAt_id' _).const_mul 4).fun_div ((((hasDerivAt_id' _).const_mul ((1 - n) / (1 + n))).const_sub aa).const_mul (1 + n)) hne
  rw [hder.deriv]
  field_simp
  ring

end SensitivityOfTheFilmThicknessBow
